import Mathlib

/-!
# Evaporation of InP and its upper growth temperature

Solid InP evaporates as In atoms and P₂ molecules, which form ideal vapours. At fixed volume and temperature, n1 and n2 are the initial numbers of In atoms and P₂ molecules in the vapour, and z is the number of InP units evaporated since.

For a crystal under In and P₂ beams of fixed flux, hh and ss are the constant standard enthalpy and entropy of evaporation per mole of InP, rr is the gas constant and t is the crystal temperature in kelvin. Π = (p₁/p°)(p₂/p°)^½ contains the standard pressure p° and the pressures p₁ and p₂ at which gases at temperature t would deliver the beam fluxes. Then ln Π = −lneg + ¾ ln t, so −lneg is ln Π at 1 K. The temperature at which net growth vanishes is sought by iteration, with hh/(ss − rr ln Π) as the next temperature after t.
-/

open Real

namespace EvaporationOfInpAndItsUpper

/-- The part Σ N(ln N − 1) of the vapour's Helmholtz free energy in units of kT, with N the number of particles of each species, changes with the number z of evaporated InP units at the rate ln N(In) + ½ ln N(P₂). -/
theorem deriv_vapour_free_energy_wrt_evaporated_units (n1 n2 z : ℝ) (hn1 : 0 < n1) (hn2 : 0 < n2) (hz : 0 < z) :
    deriv (fun z ↦ (n1 + z) * (log (n1 + z) - 1) + (n2 + z / 2) * (log (n2 + z / 2) - 1)) z = log (n1 + z) + log (n2 + z / 2) / 2 := by
  have hder : HasDerivAt (fun z ↦ (n1 + z) * (log (n1 + z) - 1) + (n2 + z / 2) * (log (n2 + z / 2) - 1)) _ z :=
    (((hasDerivAt_id' _).const_add n1).fun_mul ((((hasDerivAt_id' _).const_add n1).log (by positivity)).sub_const 1)).fun_add ((((hasDerivAt_id' _).div_const 2).const_add n2).fun_mul (((((hasDerivAt_id' _).div_const 2).const_add n2).log (by positivity)).sub_const 1))
  rw [hder.deriv]
  field_simp
  ring

/-- The derivative of the next temperature in the iteration with respect to the current temperature t is 3rr/(4 hh t) times the square of the next temperature. -/
theorem deriv_next_temperature_wrt_current_temperature (hh ss rr t lneg : ℝ) (hhh : 0 < hh) (hss : 0 < ss) (hrr : 0 < rr) (ht : 0 < t)
    (hlneg : 0 < lneg) (hne : ss - rr * ((-lneg) + 3 * log t / 4) ≠ 0) :
    deriv (fun t ↦ hh / (ss - rr * ((-lneg) + 3 * log t / 4))) t = 3 * rr / (4 * hh * t) * (hh / (ss - rr * ((-lneg) + 3 * log t / 4))) ^ 2 := by
  have hder : HasDerivAt (fun t ↦ hh / (ss - rr * ((-lneg) + 3 * log t / 4))) _ t :=
    (hasDerivAt_const _ hh).fun_div (((((((hasDerivAt_id' _).log (by positivity)).const_mul 3).div_const 4).const_add (-lneg)).const_mul rr).const_sub ss) hne
  rw [hder.deriv]
  field_simp
  ring

end EvaporationOfInpAndItsUpper
